import Mathlib

/-!
# Cu(I) escape fraction at a rotating ring-disk electrode

At steady state, a rotating disk reduces Cu(II) to metal or dissolved Cu(I); the ring reoxidises the fraction Nc of released Cu(I). Copper reactions carry the whole disk current I_D and ring current I_R. The escape fraction X is Cu(I) released per Cu(II) consumed. Copper and charge balances give X = 2q/(1+q), where q = I_R/(Nc·I_D). With transport-limited Cu(II), X = 2−p, where p is I_D divided by the disk current of a calibration producing only Cu(I), at equal rotation rate.

At distance r from the axis and y from the electrode, the laminar near-wall velocities are a·r·y (radial) and −a·y² (axial), with constant a > 0.

In a kinetic model, Cu(I) escapes with mass-transfer coefficient mt or is irreversibly reduced with first-order rate constant kr, giving escape fraction Xk = mt/(mt+kr). Multiplying the rotation rate by s² multiplies mt by s.
-/

open Real

namespace CuIEscapeFractionAtA

/-- The near-wall velocities v_r = a·r·y and v_y = −a·y² satisfy the axisymmetric continuity equation (1/r)·∂(r·v_r)/∂r + ∂v_y/∂y = 0 for r > 0 and y > 0. -/
theorem near_wall_velocity_satisfies_continuity (r y a : ℝ) (hr : 0 < r) (hy : 0 < y) (ha : 0 < a) :
    deriv (fun r ↦ r * (a * r * y)) r / r + deriv (fun y ↦ (-a) * y ^ 2) y = 0 := by
  have hder1 : HasDerivAt (fun r ↦ r * (a * r * y)) _ r :=
    (hasDerivAt_id' _).fun_mul (((hasDerivAt_id' _).const_mul a).mul_const y)
  have hder2 : HasDerivAt (fun y ↦ (-a) * y ^ 2) _ y :=
    ((hasDerivAt_id' _).fun_pow 2).const_mul (-a)
  rw [hder1.deriv, hder2.deriv]
  field_simp
  ring

/-- For the ring-disk estimate X = 2q/(1 + q) with q > 0, the relative sensitivity (q/X)·dX/dq equals 1 − q/(1 + q), which is 1 − X/2. -/
theorem ring_disk_estimate_relative_sensitivity (q : ℝ) (hq : 0 < q) :
    q * deriv (fun q ↦ 2 * q / (1 + q)) q / (2 * q / (1 + q)) = 1 - q / (1 + q) := by
  have hder : HasDerivAt (fun q ↦ 2 * q / (1 + q)) _ q :=
    ((hasDerivAt_id' _).const_mul 2).fun_div ((hasDerivAt_id' _).const_add 1) (by positivity)
  rw [hder.deriv]
  field_simp

/-- For the disk-only estimate X = 2 − p with p > 0 and X ≠ 0, the relative sensitivity (p/X)·dX/dp equals −p/(2 − p), which is −(2 − X)/X. -/
theorem disk_only_estimate_relative_sensitivity (p : ℝ) (hp : 0 < p) (hne : 2 - p ≠ 0) :
    p * deriv (fun p ↦ 2 - p) p / (2 - p) = (-p) / (2 - p) := by
  have hder : HasDerivAt (fun p ↦ 2 - p) _ p :=
    (hasDerivAt_id' _).const_sub 2
  rw [hder.deriv]
  ring

/-- If the mass-transfer coefficient mt is multiplied by s > 0 while kr stays the same, the escape fraction Xk = mt/(mt + kr) becomes s·Xk/(1 + (s − 1)·Xk). -/
theorem escape_fraction_after_scaling_mass_transfer (mt kr s Xk : ℝ) (hmt : 0 < mt) (hkr : 0 < kr) (hs : 0 < s) (hne : 1 + (s - 1) * Xk ≠ 0)
    (eXk : Xk = mt / (mt + kr)) :
    s * mt / (s * mt + kr) = s * Xk / (1 + (s - 1) * Xk) := by
  subst eXk
  grind

/-- The expression (mt + 2·kr)/(Nc·mt), which is the current ratio I_D/I_R in the kinetic model, equals (1 + 2·kr/mt)/Nc, a straight line in 1/mt with intercept 1/Nc. -/
theorem disk_to_ring_current_ratio_linear_in_inverse_mass_transfer (Nc mt kr : ℝ) (hNc : 0 < Nc) (hmt : 0 < mt) (hkr : 0 < kr) :
    (mt + 2 * kr) / (Nc * mt) = (1 + 2 * kr / mt) / Nc := by
  field_simp

end CuIEscapeFractionAtA
